import Mathlib

/-!
# Explicit enthalpy scheme for a freezing alloy layer: update slope and front position

An alloy layer freezes by one-dimensional heat conduction, computed with an explicit scheme on equally spaced nodes. Hb is a node's enthalpy per volume before a time step, and r is the time step divided by the squared node spacing. The variable u is the conductivity integrated over temperature from the end-of-freezing temperature. It is ua and uc at the two neighbours and is taken as al·Hb at the node itself, with constant slope al.

For the front position, the layer starts at the end-of-freezing temperature with its isothermal latent heat unreleased, and node 0 is held slightly colder. Node jj is partly frozen and has released the fraction ph of this heat. In units of the node spacing, the frozen length read from the enthalpy is jj − 1/2 + ph. The squared continuum front depth at the same time, for small Stefan number, is jj·(jj − 1) + 2·ph·jj.
-/

open Real

namespace ExplicitEnthalpySchemeForAFreezing

/-- With the neighbours' values held fixed, the derivative of a node's updated enthalpy with respect to its old enthalpy Hb is 1 − 2·r·al. -/
theorem deriv_updated_enthalpy_wrt_old_enthalpy (r al Hb ua uc : ℝ) (hr : 0 < r) (hal : 0 < al) (hHb : 0 < Hb) (hua : 0 < ua)
    (huc : 0 < uc) :
    deriv (fun Hb ↦ Hb + r * (ua - 2 * al * Hb + uc)) Hb = 1 - 2 * r * al := by
  have hder : HasDerivAt (fun Hb ↦ Hb + r * (ua - 2 * al * Hb + uc)) _ Hb :=
    (hasDerivAt_id' _).fun_add (((((hasDerivAt_id' _).const_mul (2 * al)).const_sub ua).add_const uc).const_mul r)
  rw [hder.deriv]
  ring

/-- The squared frozen length read from the enthalpy minus the squared continuum front depth equals (ph − 1/2)², in units of the squared node spacing. -/
theorem sq_frozen_length_sub_sq_continuum_front (jj ph : ℝ) (hjj : 0 < jj) (hph : 0 < ph) :
    (jj - 1 / 2 + ph) ^ 2 - (jj * (jj - 1) + 2 * ph * jj) = (ph - 1 / 2) ^ 2 := by
  ring

end ExplicitEnthalpySchemeForAFreezing
